import Mathlib

/-!
# Maximum saturation of a hyperfine-split radical with Heisenberg spin exchange

A dissolved radical has Ns equal, resolved hyperfine lines; microwaves drive one. Line k has electron polarisation pk, and pav is the mean over lines. The fraction of radicals on line k with spin up or down is (1 ± pk)/(2Ns). Each radical swaps electron spin states at rate ω_ex with a random partner, up or down with probability (1 ± pav)/2.

With electron longitudinal relaxation time T₁ₑ, xs is ω_ex·T₁ₑ without nuclear flips, or (ω_ex + 2w_n)·T₁ₑ for two lines with nuclear flip rate w_n. A line's saturation is its fractional polarisation loss. The steady-state results of the rate equations are taken as given: with the driven line fully saturated, the mean saturation is s_max = 1 − (Ns − 1)/(Ns + xs); for two lines, the ratio of undriven to driven saturation is rs = xs/(2 + xs), so xs = 2rs/(1 − rs).
-/

open Real

namespace MaximumSaturationOfAHyperfineSplit

/-- The gain minus the loss of spin-up radicals on line k through exchange, per unit ω_ex and multiplied by 2Ns to convert it to polarisation, equals −(pk − pav). -/
theorem exchange_gain_minus_loss_is_linear_in_polarisation (Ns pk pav : ℝ) (hNs : 0 < Ns) :
    2 * Ns * ((1 - pk) / (2 * Ns) * (1 + pav) / 2 - (1 + pk) / (2 * Ns) * (1 - pav) / 2) = -(pk - pav) := by
  field_simp
  ring

/-- For positive xs and Ns, the derivative of s_max = 1 − (Ns − 1)/(Ns + xs) with respect to xs is (Ns − 1)/(Ns + xs)². -/
theorem max_saturation_slope (xs Ns : ℝ) (hxs : 0 < xs) (hNs : 0 < Ns) :
    deriv (fun xs ↦ 1 - (Ns - 1) / (Ns + xs)) xs = (Ns - 1) / (Ns + xs) ^ 2 := by
  have hder : HasDerivAt (fun xs ↦ 1 - (Ns - 1) / (Ns + xs)) _ xs :=
    ((hasDerivAt_const _ (Ns - 1)).fun_div ((hasDerivAt_id' _).const_add Ns) (by positivity)).const_sub 1
  rw [hder.deriv]
  ring

/-- At xs = 0, with neither exchange nor nuclear flips, the expression for s_max equals 1/Ns. -/
theorem max_saturation_without_transfer_between_lines (Ns : ℝ) (hNs : 0 < Ns) (hne : Ns + 0 ≠ 0) :
    1 - (Ns - 1) / (Ns + 0) = 1 / Ns := by
  field_simp
  ring

/-- For two lines and positive rs ≠ 1, inserting xs = 2rs/(1 − rs) into s_max = 1 − 1/(2 + xs) gives (1 + rs)/2. -/
theorem two_line_max_saturation_from_saturation_ratio (rs : ℝ) (hrs : 0 < rs) (hne : 2 + 2 * rs / (1 - rs) ≠ 0) (hne1 : 1 - rs ≠ 0) :
    1 - 1 / (2 + 2 * rs / (1 - rs)) = (1 + rs) / 2 := by
  field_simp
  ring

/-- For two lines and positive rs ≠ 1, the derivative of xs = 2rs/(1 − rs) with respect to the saturation ratio rs is 2/(1 − rs)². -/
theorem transfer_parameter_slope_in_saturation_ratio (rs : ℝ) (hrs : 0 < rs) (hne : 1 - rs ≠ 0) (hne1 : (1 - rs) ^ 2 ≠ 0) :
    deriv (fun rs ↦ 2 * rs / (1 - rs)) rs = 2 / (1 - rs) ^ 2 := by
  have hder : HasDerivAt (fun rs ↦ 2 * rs / (1 - rs)) _ rs :=
    ((hasDerivAt_id' _).const_mul 2).fun_div ((hasDerivAt_id' _).const_sub 1) hne
  rw [hder.deriv]
  ring

/-- For positive xs, inserting rs = xs/(2 + xs) into the slope 2/(1 − rs)² gives (2 + xs)²/2. -/
theorem transfer_parameter_slope_in_terms_of_transfer_parameter (xs : ℝ) (hxs : 0 < xs) (hne : (1 - xs / (2 + xs)) ^ 2 ≠ 0) :
    2 / (1 - xs / (2 + xs)) ^ 2 = (2 + xs) ^ 2 / 2 := by
  field_simp
  ring

end MaximumSaturationOfAHyperfineSplit
